import Mathlib

/-!
# Grain sizes and threshold variance in a metal gate

A metal gate lies at a random position on a polycrystalline film. The threshold voltage is linear in the work function averaged over the gate area. The grains' work functions are independent of one another and of the grain pattern, with common mean and variance. For a gate much larger than the grains, the correction factor ⟨a²⟩/⟨a⟩² is the threshold variance relative to that for equal grains of the same mean area; a is the grain area and ⟨ ⟩ the average per grain.

In the first theorem, m is the mean area of two equally numerous kinds of grain and v the relative standard deviation of their areas. In the second, x and y are the areas of a single small and a single large grain, and g is the fraction of the film area filled by large grains. In the third, x is instead the ratio of the large to the small grain area.
-/

open Real

namespace GrainSizesAndThresholdVarianceIn

/-- If grains of areas m(1 + v) and m(1 − v) are equally numerous, their mean squared area is m²(1 + v²). -/
theorem mean_square_area_of_two_equally_numerous_grain_sizes (m v : ℝ) (hm : 0 < m) (hv : 0 < v) :
    ((m * (1 + v)) ^ 2 + (m * (1 - v)) ^ 2) / 2 = m ^ 2 * (1 + v ^ 2) := by
  ring

/-- The area-weighted mean grain area, (1 − g)x + gy, divided by the per-grain mean area equals 1 + g(1 − g)(ρ − 1)²/ρ, where ρ = y/x. -/
theorem correction_factor_for_two_grain_populations (x y g : ℝ) (hx : 0 < x) (hy : 0 < y) (hg : 0 < g) :
    ((1 - g) * x + g * y) * ((1 - g) / x + g / y) = 1 + g * (1 - g) * (y / x - 1) ^ 2 / (y / x) := by
  field_simp
  ring

/-- When small and large grains each fill half of the film area, the correction factor 1 + (x − 1)²/(4x) equals (x + 1)²/(4x). -/
theorem correction_factor_at_equal_area_fractions (x : ℝ) (hx : 0 < x) :
    1 + (x - 1) ^ 2 / (4 * x) = (x + 1) ^ 2 / (4 * x) := by
  field_simp
  ring

end GrainSizesAndThresholdVarianceIn
